import Mathlib

/-!
# Virtual source of a deposition plume from two on-axis rates

A plume of atoms rises from a melt and deposits a film on two small horizontal monitors on its vertical axis. The lower monitor is at height p and the upper one at height q, both measured upward from the melt surface. The source is steady, and the sticking fraction and the atomic density of the film are the same at both heights. The atoms are taken to fly in straight lines from a single point on the axis below the lower monitor, so the rate falls as the inverse square of the distance from that point. This point is the virtual source, and x is the unknown for its height. The symbol u is the deposition rate at the lower monitor divided by that at the upper one, and sg is the square root of this ratio. The virtual source then lies at the height (sg·p − q)/(sg − 1).
-/

open Real

namespace VirtualSourceOfADepositionPlume

/-- The quadratic sg²(p − x)² − (q − x)² in the source height x equals sg² − 1 times two linear factors. Their zeros are the heights (sg·p − q)/(sg − 1) and (sg·p + q)/(sg + 1). -/
theorem source_height_quadratic_factorization (p q sg x : ℝ) (hp : 0 < p) (hq : 0 < q) (hsg : 0 < sg) (hx : 0 < x) (hne : sg - 1 ≠ 0) :
    sg ^ 2 * (p - x) ^ 2 - (q - x) ^ 2 = (sg ^ 2 - 1) * (x - (sg * p - q) / (sg - 1)) * (x - (sg * p + q) / (sg + 1)) := by
  field_simp
  ring

/-- The height that lies (q − p)/(sg − 1) below the lower monitor equals (sg·p − q)/(sg − 1), the height of the virtual source. -/
theorem source_height_from_distance_below_lower_monitor (p q sg : ℝ) (hp : 0 < p) (hq : 0 < q) (hsg : 0 < sg) (hne : sg - 1 ≠ 0) :
    p - (q - p) / (sg - 1) = (sg * p - q) / (sg - 1) := by
  field_simp
  ring

/-- The derivative of the virtual source height with respect to the rate ratio u, multiplied by u, is √u(q − p)/(2(√u − 1)²). This is the first-order shift of the source per relative change in the rate ratio, with both monitor heights fixed. -/
theorem source_height_sensitivity_to_relative_rate_ratio (p q u : ℝ) (hp : 0 < p) (hq : 0 < q) (hu : 0 < u) (hne : √u - 1 ≠ 0)
    (hne1 : 2 * (√u - 1) ^ 2 ≠ 0) :
    u * deriv (fun u ↦ (√u * p - q) / (√u - 1)) u = √u * (q - p) / (2 * (√u - 1) ^ 2) := by
  have hder : HasDerivAt (fun u ↦ (√u * p - q) / (√u - 1)) _ u :=
    ((((hasDerivAt_id' _).sqrt (by positivity)).mul_const p).sub_const q).fun_div (((hasDerivAt_id' _).sqrt (by positivity)).sub_const 1) hne
  rw [hder.deriv]
  field_simp
  rw [Real.sq_sqrt (by positivity)]
  ring

/-- The derivative of the virtual source height with respect to the lower monitor height p is sg/(sg − 1), with the upper monitor height and the rate ratio fixed. -/
theorem source_height_deriv_lower_monitor_height (p q sg : ℝ) (hp : 0 < p) (hq : 0 < q) (hsg : 0 < sg) (hne : sg - 1 ≠ 0) :
    deriv (fun p ↦ (sg * p - q) / (sg - 1)) p = sg / (sg - 1) := by
  have hder : HasDerivAt (fun p ↦ (sg * p - q) / (sg - 1)) _ p :=
    (((hasDerivAt_id' _).const_mul sg).sub_const q).div_const (sg - 1)
  rw [hder.deriv]
  ring

end VirtualSourceOfADepositionPlume
